import Mathlib

/-!
# Double-layer discharge and deposition during the pauses of pulse plating

In pulse plating, the double layer (constant capacitance cc) keeps driving deposition during pauses. Deposition is the only reaction, surface concentrations are constant, and the faradaic current is i_F = i₀·exp(η/bb), with overpotential η, exchange current i₀ and Tafel slope bb. Currents, charges and capacitance are per area; jj is the pulse current.

During pauses, di_F/dtv = −i_F²/(bb·cc), where tv is the time since interruption. During pulses, y = i_F/jj obeys dy/dsv = y(1−y), where sv is the time since the pulse began, in units of bb·cc/jj, and g = 1/y(0)−1.

For pause length t_off and pulse length t_on, th = jj·t_off/(bb·cc) and q = 1/(exp(jj·t_on/(bb·cc))−1); q→0 is the long-pulse limit. In the periodic state, each pause starts at i_F = jj/(1+th·q) and passes the deposition charge bb·cc·Λ, with Λ = ln(1+th/(1+th·q)).
-/

open Real

namespace DoubleLayerDischargeAndDepositionDuring

/-- For positive jj, tv, bb and cc, the function jj/(1 + jj·tv/(bb·cc)) has a derivative in tv equal to minus its square divided by bb·cc. This function is the faradaic current during a pause provided that i_F equals the pulse current jj at the moment of interruption. -/
theorem decay_from_full_pulse_current_satisfies_discharge_equation (jj tv bb cc : ℝ) (hjj : 0 < jj) (htv : 0 < tv) (hbb : 0 < bb) (hcc : 0 < cc) :
    deriv (fun tv ↦ jj / (1 + jj * tv / (bb * cc))) tv = (-(jj / (1 + jj * tv / (bb * cc))) ^ 2) / (bb * cc) := by
  have hder : HasDerivAt (fun tv ↦ jj / (1 + jj * tv / (bb * cc))) _ tv :=
    (hasDerivAt_const _ jj).fun_div ((((hasDerivAt_id' _).const_mul jj).div_const (bb * cc)).const_add 1) (by positivity)
  rw [hder.deriv]
  field_simp
  ring

/-- For positive g and sv, the current ratio y = 1/(1 + g·exp(−sv)) satisfies the equation for charging during a pulse, dy/dsv = y(1 − y). -/
theorem current_rise_during_pulse_satisfies_logistic_equation (g sv : ℝ) (hg : 0 < g) (hsv : 0 < sv) :
    deriv (fun sv ↦ 1 / (1 + g * exp (-sv))) sv = 1 / (1 + g * exp (-sv)) * (1 - 1 / (1 + g * exp (-sv))) := by
  have hder : HasDerivAt (fun sv ↦ 1 / (1 + g * exp (-sv))) _ sv :=
    (hasDerivAt_const _ 1).fun_div (((hasDerivAt_id' _).fun_neg.exp.const_mul g).const_add 1) (by positivity)
  rw [hder.deriv]
  field_simp
  ring

/-- At fixed th > 0, the scaled charge deposited per pause in the periodic state, Λ = ln(1 + th/(1 + th·q)), has the derivative −th²/(1 + th) with respect to q at the long-pulse limit q = 0. -/
theorem slope_of_periodic_pause_charge_at_long_pulse_limit (th : ℝ) (hth : 0 < th) (hne : 1 + th * 0 ≠ 0) :
    deriv (fun q ↦ log (1 + th / (1 + th * q))) 0 = (-th ^ 2) / (1 + th) := by
  have hder : HasDerivAt (fun q ↦ log (1 + th / (1 + th * q))) _ 0 :=
    (((hasDerivAt_const _ th).fun_div (((hasDerivAt_id' _).const_mul th).const_add 1) (by positivity)).const_add 1).log (by positivity)
  rw [hder.deriv]
  ring

end DoubleLayerDischargeAndDepositionDuring
